import Mathlib

/-!
# Hydrogen and the solubility of Mg acceptors in β-Ga₂O₃

Mg-saturated β-Ga₂O₃ is in equilibrium with ideal O₂ and water vapour. Dilute ionised acceptors A⁻, neutral acceptors A⁰, protons H⁺, pairs AH and holes (density p) interact only through pair binding. Neutrality gives [A⁻] = √(av(1 + hv)), where av = [A⁻]p is independent of water pressure and hv = [H⁺]/p is proportional to its square root.

In the first theorem, u is a species' density, w its sites per volume, y its formation free energy, and z = kT. In the second, w is the water pressure divided by that at which hv is taken, at fixed temperature and oxygen pressure. In the third, fv = √(1 + hv) is the wet-to-dry ratio of [A⁻] (dry: hydrogen-free, other chemical potentials unchanged), rv = [A⁰]/√av, and sv = (√av)/Kₚ, with Kₚ = [A⁻][H⁺]/[AH].
-/

open Real

namespace HydrogenAndTheSolubilityOfMg

/-- For positive u, w, y and z, the contribution u(y + z(ln(u/w) − 1)) of a dilute species to the grand potential per volume has derivative y + z ln(u/w) with respect to its density u. -/
theorem deriv_dilute_grand_potential_wrt_density (u w y z : ℝ) (hu : 0 < u) (hw : 0 < w) (hy : 0 < y) (hz : 0 < z) :
    deriv (fun u ↦ u * (y + z * (log (u / w) - 1))) u = y + z * log (u / w) := by
  have hder : HasDerivAt (fun u ↦ u * (y + z * (log (u / w) - 1))) _ u :=
    (hasDerivAt_id' _).fun_mul ((((((hasDerivAt_id' _).div_const w).log (by positivity)).sub_const 1).const_mul z).const_add y)
  rw [hder.deriv]
  field_simp
  ring

/-- For positive av and hv, the derivative of ln[A⁻] = ln √(av(1 + hv√w)) with respect to the relative water pressure w, taken at w = 1, is hv/(4(1 + hv)). At w = 1 this is the slope of the ionised acceptor density against water pressure on logarithmic axes. -/
theorem log_slope_of_ionised_acceptors_in_water_pressure (av hv : ℝ) (hav : 0 < av) (hhv : 0 < hv) :
    deriv (fun w ↦ log (√(av * (1 + hv * √w)))) 1 = hv / (4 * (1 + hv)) := by
  have hder : HasDerivAt (fun w ↦ log (√(av * (1 + hv * √w)))) _ 1 :=
    ((((((hasDerivAt_id' _).sqrt (by positivity)).const_mul hv).const_add 1).const_mul av).sqrt (by positivity)).log (by positivity)
  rw [hder.deriv]
  field_simp
  rw [Real.sq_sqrt (by positivity)]
  ring

/-- For positive fv, rv and sv, the wet-to-dry ratio of total Mg, (fv + rv + sv(fv² − 1))/(1 + rv), minus the ratio fv for the ionised acceptors equals (fv − 1)(sv(fv + 1) − rv)/(1 + rv). -/
theorem total_mg_ratio_minus_ionised_acceptor_ratio (fv rv sv : ℝ) (hfv : 0 < fv) (hrv : 0 < rv) (hsv : 0 < sv) :
    (fv + rv + sv * (fv ^ 2 - 1)) / (1 + rv) - fv = (fv - 1) * (sv * (fv + 1) - rv) / (1 + rv) := by
  field_simp
  ring

end HydrogenAndTheSolubilityOfMg
